import Mathlib

/-!
# Thermal spin error of a quantum dot loaded from a reservoir

An empty quantum dot with two Zeeman levels loads a single electron from a reservoir in thermal equilibrium. The tunnel rate is independent of energy and equal for both spins, and spin changes only through electron exchange with the reservoir. The error is the probability that a loaded electron is in the upper level.

The Zeeman splitting is z, and th is the thermal energy kTₑ of the reservoir, with Tₑ its temperature. The midpoint of the two levels, measured from the Fermi level, is ε. It enters through w = exp(ε/kTₑ), and the splitting enters through k2 = exp(z/(2kTₑ)). The odds of an error are the probability of the upper level divided by that of the lower level.
-/

open Real

namespace ThermalSpinErrorOfAQuantum

/-- The odds that the first electron loaded is in the upper level are (1 + w/k2)/(1 + w·k2). Their derivative with respect to w, at fixed k2, is (1/k2 − k2)/(1 + w·k2)². -/
theorem deriv_first_electron_odds_wrt_level_position_factor (w k2 : ℝ) (hw : 0 < w) (hk2 : 0 < k2) :
    deriv (fun w ↦ (1 + w / k2) / (1 + w * k2)) w = (1 / k2 - k2) / (1 + w * k2) ^ 2 := by
  have hder : HasDerivAt (fun w ↦ (1 + w / k2) / (1 + w * k2)) _ w :=
    (((hasDerivAt_id' _).div_const k2).const_add 1).fun_div (((hasDerivAt_id' _).mul_const k2).const_add 1) (by positivity)
  rw [hder.deriv]
  ring

/-- With the Fermi level midway between the two levels, the first-electron error is 1/(1 + exp(z/(2th))). Its derivative with respect to the thermal energy th, at fixed splitting z, is z/(2th²) · exp(z/(2th))/(1 + exp(z/(2th)))². -/
theorem deriv_first_electron_error_wrt_thermal_energy (z th : ℝ) (hz : 0 < z) (hth : 0 < th) :
    deriv (fun th ↦ 1 / (1 + exp (z / (2 * th)))) th = z / (2 * th ^ 2) * exp (z / (2 * th)) / (1 + exp (z / (2 * th))) ^ 2 := by
  have hder : HasDerivAt (fun th ↦ 1 / (1 + exp (z / (2 * th)))) _ th :=
    (hasDerivAt_const _ 1).fun_div (((hasDerivAt_const _ z).fun_div ((hasDerivAt_id' _).const_mul 2) (by positivity)).exp.const_add 1) (by positivity)
  rw [hder.deriv]
  ring

/-- In full exchange equilibrium, the error among occupied dots is 1/(1 + exp(z/th)). Its derivative with respect to the thermal energy th, at fixed splitting z, is z/th² · exp(z/th)/(1 + exp(z/th))². -/
theorem deriv_equilibrium_error_wrt_thermal_energy (z th : ℝ) (hz : 0 < z) (hth : 0 < th) :
    deriv (fun th ↦ 1 / (1 + exp (z / th))) th = z / th ^ 2 * exp (z / th) / (1 + exp (z / th)) ^ 2 := by
  have hder : HasDerivAt (fun th ↦ 1 / (1 + exp (z / th))) _ th :=
    (hasDerivAt_const _ 1).fun_div (((hasDerivAt_const _ z).fun_div (hasDerivAt_id' _) (by positivity)).exp.const_add 1) (by positivity)
  rw [hder.deriv]
  ring

end ThermalSpinErrorOfAQuantum
